import Mathlib

/-!
# Electrical and thermal response of an emitter layer on a chip

A layer of emitter junctions covers the top face of a chip. The junction voltage Vjs follows the model law Js = Jz·exp((qs·Vjs − Egs)/(ns·ks·Ts)), where Js is the emitter current per chip area, Jz its constant prefactor, Ts the absolute temperature, Egs the constant gap energy, qs the elementary charge, ks the Boltzmann constant and ns the constant ideality factor.

The chip has thickness tt and constant thermal conductivity kap, and its back face is held at a fixed temperature. A steady extra heat flux enters the top face, varying along it as a cosine with wavenumber kk. The amplitude of the resulting temperature change, per unit amplitude of this flux, is sinh(kk·(tt − yy))/(kap·kk·cosh(kk·tt)) at depth yy below the top face.
-/

open Real

namespace ElectricalAndThermalResponseOfAn

/-- At fixed temperature, the derivative of the junction voltage with respect to the current density is ns·ks·Ts/(qs·Js). -/
theorem deriv_junction_voltage_wrt_current_density (Egs qs ks ns Ts Js Jz : ℝ) (hEgs : 0 < Egs) (hqs : 0 < qs) (hks : 0 < ks) (hns : 0 < ns)
    (hTs : 0 < Ts) (hJs : 0 < Js) (hJz : 0 < Jz) :
    deriv (fun Js ↦ Egs / qs + ns * ks * Ts / qs * log (Js / Jz)) Js = ns * ks * Ts / (qs * Js) := by
  have hder : HasDerivAt (fun Js ↦ Egs / qs + ns * ks * Ts / qs * log (Js / Jz)) _ Js :=
    ((((hasDerivAt_id' _).div_const Jz).log (by positivity)).const_mul (ns * ks * Ts / qs)).const_add (Egs / qs)
  rw [hder.deriv]
  field_simp

/-- At fixed current density, the derivative of the junction voltage with respect to temperature is −(Egs/qs − Vjs)/Ts. -/
theorem deriv_junction_voltage_wrt_temperature (Egs qs ks ns Ts Js Jz Vjs : ℝ) (hEgs : 0 < Egs) (hqs : 0 < qs) (hks : 0 < ks)
    (hns : 0 < ns) (hTs : 0 < Ts) (hJs : 0 < Js) (hJz : 0 < Jz)
    (eVjs : Vjs = Egs / qs + ns * ks * Ts / qs * log (Js / Jz)) :
    deriv (fun Ts ↦ Egs / qs + ns * ks * Ts / qs * log (Js / Jz)) Ts = (-(Egs / qs - Vjs)) / Ts := by
  subst eVjs
  have hder : HasDerivAt (fun Ts ↦ Egs / qs + ns * ks * Ts / qs * log (Js / Jz)) _ Ts :=
    ((((hasDerivAt_id' _).const_mul (ns * ks)).div_const qs).mul_const (log (Js / Jz))).const_add (Egs / qs)
  rw [hder.deriv]
  field_simp
  ring

/-- For the given temperature profile, the amplitude of the heat flux entering at the top face, −kap times the depth derivative at yy = 0, equals 1. -/
theorem temperature_profile_has_unit_flux_at_top (kk tt kap : ℝ) (hkk : 0 < kk) (htt : 0 < tt) (hkap : 0 < kap) :
    (-kap) * deriv (fun yy ↦ sinh (kk * (tt - yy)) / (kap * kk * cosh (kk * tt))) 0 = 1 := by
  have hder : HasDerivAt (fun yy ↦ sinh (kk * (tt - yy)) / (kap * kk * cosh (kk * tt))) _ 0 :=
    (((hasDerivAt_id' _).const_sub tt).const_mul kk).sinh.div_const (kap * kk * cosh (kk * tt))
  rw [hder.deriv]
  field_simp
  ring

/-- At the top face, the temperature amplitude per unit flux amplitude equals tanh(kk·tt)/(kap·kk). -/
theorem temperature_profile_at_top_eq_tanh (kk tt kap : ℝ) (hkk : 0 < kk) (htt : 0 < tt) (hkap : 0 < kap) :
    sinh (kk * (tt - 0)) / (kap * kk * cosh (kk * tt)) = tanh (kk * tt) / (kap * kk) := by
  simp only [Real.sinh_eq, Real.cosh_eq, Real.tanh_eq_sinh_div_cosh]
  field_simp
  ring

end ElectricalAndThermalResponseOfAn
